import Mathlib

/-!
# Vacancy charge states and the oxidation rate of doped silicon

Oxide on silicon has thickness X at time t, with X² + A·X = B·t and constants A, B. The linear rate constant B/A is L0 + kap·(fraction of lattice sites vacant), where L0 is the vacancy-free channel. Doping changes neither L0 nor kap.

The vacancies V⁰, V⁺, V⁻, V²⁻ are dilute and in equilibrium. Their formation free energies at Fermi level zero, without placement entropy, are z0, zp, zm, zd in units of k_BT, independent of doping. In the same units, f is the intrinsic Fermi level and w the doped level minus the intrinsic one.

CD and CF are the total vacant-site fractions in doped and intrinsic silicon. The intrinsic densities of V⁺, V⁻, V²⁻ relative to V⁰ are sp, sm, sd (or p1, m1, d1); vs is the normalised vacancy density written with them. gs is the vacancy-assisted share of the intrinsic linear rate constant.
-/

open Real

namespace VacancyChargeStatesAndTheOxidation

/-- The time derivative of the oxide thickness X = √(A²/4 + B·t) − A/2 is B/(A + 2·X). -/
theorem oxide_growth_rate_from_thickness (t A B X : ℝ) (ht : 0 < t) (hA : 0 < A) (hB : 0 < B) (hne : A + 2 * X ≠ 0)
    (eX : X = √(A ^ 2 / 4 + B * t) - A / 2) :
    deriv (fun t ↦ √(A ^ 2 / 4 + B * t) - A / 2) t = B / (A + 2 * X) := by
  subst eX
  have hder : HasDerivAt (fun t ↦ √(A ^ 2 / 4 + B * t) - A / 2) _ t :=
    ((((hasDerivAt_id' _).const_mul B).const_add (A ^ 2 / 4)).sqrt (by positivity)).sub_const (A / 2)
  rw [hder.deriv]
  ring

/-- The ratio of the total vacancy density in doped silicon to that in intrinsic silicon equals vs, in which V⁺, V⁻ and V²⁻ are weighted by exp(−w), exp(w) and exp(2w). -/
theorem vacancy_density_ratio_eq_charge_state_sum (z0 zp zm zd f w CD CF sd sm sp vs : ℝ)
    (eCD : CD = exp (-z0) + exp ((-zp) - f - w) + exp ((-zm) + f + w) + exp ((-zd) + 2 * f + 2 * w))
    (eCF : CF = exp (-z0) + exp ((-zp) - f) + exp ((-zm) + f) + exp ((-zd) + 2 * f))
    (esd : sd = exp (z0 - zd + 2 * f)) (esm : sm = exp (z0 - zm + f))
    (esp : sp = exp (z0 - zp - f))
    (evs : vs = (1 + sp * exp (-w) + sm * exp w + sd * exp (2 * w)) / (1 + sp + sm + sd)) :
    CD / CF = vs := by
  subst evs esp esm esd eCF eCD
  simp only [Real.exp_add, Real.exp_sub, Real.exp_neg]
  field_simp

/-- The linear rate constant of doped silicon divided by that of intrinsic silicon is 1 + gs·(vs − 1). -/
theorem linear_rate_constant_ratio_eq_vacancy_charge_law (L0 kap z0 zp zm zd f w CD CF gs sd sm sp vs : ℝ) (hL0 : 0 < L0) (hkap : 0 < kap)
    (eCD : CD = exp (-z0) + exp ((-zp) - f - w) + exp ((-zm) + f + w) + exp ((-zd) + 2 * f + 2 * w))
    (eCF : CF = exp (-z0) + exp ((-zp) - f) + exp ((-zm) + f) + exp ((-zd) + 2 * f))
    (egs : gs = kap * CF / (L0 + kap * CF)) (esd : sd = exp (z0 - zd + 2 * f))
    (esm : sm = exp (z0 - zm + f)) (esp : sp = exp (z0 - zp - f))
    (evs : vs = (1 + sp * exp (-w) + sm * exp w + sd * exp (2 * w)) / (1 + sp + sm + sd)) :
    (L0 + kap * CD) / (L0 + kap * CF) = 1 + gs * (vs - 1) := by
  subst evs esp esm esd egs eCF eCD
  simp only [Real.exp_add, Real.exp_sub, Real.exp_neg]
  field_simp
  ring

/-- At the intrinsic point w = 0, the derivative of the normalised vacancy density with respect to w is (m1 + 2·d1 − p1)/(1 + p1 + m1 + d1). -/
theorem deriv_normalised_vacancy_density_at_intrinsic_point (p1 m1 d1 : ℝ) (hp1 : 0 < p1) (hm1 : 0 < m1) (hd1 : 0 < d1) :
    deriv (fun w ↦ (1 + p1 * exp (-w) + m1 * exp w + d1 * exp (2 * w)) / (1 + p1 + m1 + d1)) 0 = (m1 + 2 * d1 - p1) / (1 + p1 + m1 + d1) := by
  have hder : HasDerivAt (fun w ↦ (1 + p1 * exp (-w) + m1 * exp w + d1 * exp (2 * w)) / (1 + p1 + m1 + d1)) _ 0 :=
    (((((hasDerivAt_id' _).fun_neg.exp.const_mul p1).const_add 1).fun_add ((hasDerivAt_id' _).exp.const_mul m1)).fun_add (((hasDerivAt_id' _).const_mul 2).exp.const_mul d1)).div_const (1 + p1 + m1 + d1)
  rw [hder.deriv]
  simp
  ring

end VacancyChargeStatesAndTheOxidation
